import Mathlib

/-!
# Equivalent aspect ratio and the exposure needed to coat holes and trenches

A precursor in molecular flow coats a straight feature (depth LL, perimeter p, open area A, inert floor), sticking irreversibly to empty sites with probability β. Knudsen diffusion with diameter 4A/p and negligible gas storage are assumed. The equivalent aspect ratio is aa = (LL/4)(p/A); ww and ll are a rectangle's sides. With xx the depth-to-width ratio, a round hole has aa = xx, a long trench aa = xx/2.

The exposure (flat-surface impacts per site) leaving an empty fraction δ at the wall's bottom is at most Lm/β + 4·aa + 3·aa²/2 (reaction, supply, diffusion), where Lm = ln(1/δ). For deep features it is approximately K + 4(aa−sh) + 3(aa−sh)²/2, with aspect-ratio offset sh and K = (Lm+δ)/β.

In deep_exposure_expansion, KK = K. In deep_trench_to_hole_ratio, bb = 4−3·sh and KK = K − 4·sh + 3·sh²/2. In reaction_diffusion_trench_to_hole_ratio, bb = β.
-/

open Real

namespace EquivalentAspectRatioAndTheExposure

/-- For a rectangular cross-section with perimeter 2(ww + ll) and area ww·ll, the equivalent aspect ratio (LL/4)(p/A) equals (LL/(2·ww))(1 + ww/ll). -/
theorem rectangle_equivalent_aspect_ratio (LL ww ll : ℝ) (hLL : 0 < LL) (hww : 0 < ww) (hll : 0 < ll) :
    LL * 2 * (ww + ll) / (4 * ww * ll) = LL / (2 * ww) * (1 + ww / ll) := by
  field_simp
  ring

/-- At β = 3·Lm/32, the aspect ratio Lm/(4β), where the reaction and supply terms are equal, is 8/3, the aspect ratio where the supply and diffusion terms are equal. -/
theorem crossovers_coincide_at_threshold_sticking (Lm : ℝ) (hLm : 0 < Lm) :
    Lm / (4 * (3 * Lm / 32)) = 8 / 3 := by
  field_simp
  ring

/-- Expanded in powers of the aspect ratio aa, the deep-feature exposure KK + 4(aa − sh) + 3(aa − sh)²/2 has quadratic term 3·aa²/2, linear coefficient 4 − 3·sh and constant term KK − 4·sh + 3·sh²/2. -/
theorem deep_exposure_expansion (aa KK sh : ℝ) (haa : 0 < aa) (hKK : 0 < KK) (hsh : 0 < sh) :
    KK + 4 * (aa - sh) + 3 * (aa - sh) ^ 2 / 2 = 3 * aa ^ 2 / 2 + (4 - 3 * sh) * aa + KK - 4 * sh + 3 * sh ^ 2 / 2 := by
  ring

/-- For the deep-feature exposure E(aa) = 3·aa²/2 + bb·aa + KK with positive bb and KK, the ratio E(xx/2)/E(xx) of a long trench to a round hole of the same depth and width equals 1/4 + (bb·xx + 3·KK)/(4·E(xx)). -/
theorem deep_trench_to_hole_ratio (bb KK xx : ℝ) (hbb : 0 < bb) (hKK : 0 < KK) (hxx : 0 < xx) :
    (3 * (xx / 2) ^ 2 / 2 + bb * xx / 2 + KK) / (3 * xx ^ 2 / 2 + bb * xx + KK) = 1 / 4 + (bb * xx + 3 * KK) / (4 * (3 * xx ^ 2 / 2 + bb * xx + KK)) := by
  field_simp
  ring

/-- With only the reaction and diffusion terms of the exposure bound kept, and sticking probability bb, the ratio of a long trench to a round hole of the same depth and width equals 1/4 + 3/(4(1 + X)), where X = 3·bb·xx²/(2·Lm). -/
theorem reaction_diffusion_trench_to_hole_ratio (Lm bb xx : ℝ) (hLm : 0 < Lm) (hbb : 0 < bb) (hxx : 0 < xx) :
    (Lm / bb + 3 * xx ^ 2 / 8) / (Lm / bb + 3 * xx ^ 2 / 2) = 1 / 4 + 3 / (4 * (1 + 3 * bb * xx ^ 2 / (2 * Lm))) := by
  field_simp
  ring

end EquivalentAspectRatioAndTheExposure
